import Mathlib

/-!
# Spin–orbit anisotropy of a model Fe/MgO interface: response to the z² level and its filling

A fourfold Fe site at an interface has a full majority-spin d shell and minority electrons in xz, yz and xy. A fraction f of the sites holds a fourth minority electron in z². Electrons and sites are independent, level energies do not depend on the filling, spin–orbit coupling w L·S (L and S in units of ħ) is treated to second order, and the exchange splitting is taken to infinity.

The site-averaged anisotropy energy per Fe atom, the energy for magnetisation along x (in-plane) minus that along z (the interface normal), is then K = (w²/4)·[4/(p1 − p2) − 3(1 − f)/g − 1/p1]. Measured from the common level of xz and yz, p2 is the energy of xy, p1 that of x²−y², and g that of z².
-/

open Real

namespace SpinOrbitAnisotropyOfAModel

/-- The derivative of the anisotropy energy K with respect to the z² level energy g, with the filling f and the other levels held fixed, is 3w²(1 − f)/(4g²). -/
theorem deriv_anisotropy_wrt_z2_level (p2 p1 g f w : ℝ) (hp2 : 0 < p2) (hp1 : 0 < p1) (hg : 0 < g) (hf : 0 < f) (hw : 0 < w)
    (hne : p1 - p2 ≠ 0) :
    deriv (fun g ↦ w ^ 2 / 4 * (4 / (p1 - p2) - 3 * (1 - f) / g - 1 / p1)) g = 3 * w ^ 2 * (1 - f) / (4 * g ^ 2) := by
  have hder : HasDerivAt (fun g ↦ w ^ 2 / 4 * (4 / (p1 - p2) - 3 * (1 - f) / g - 1 / p1)) _ g :=
    ((((hasDerivAt_const _ (3 * (1 - f))).fun_div (hasDerivAt_id' _) (by positivity)).const_sub (4 / (p1 - p2))).sub_const (1 / p1)).const_mul (w ^ 2 / 4)
  rw [hder.deriv]
  ring

/-- The derivative of the anisotropy energy K with respect to the fraction f of sites with a filled z² orbital, with all levels held fixed, is 3w²/(4g). -/
theorem deriv_anisotropy_wrt_z2_filling (p2 p1 g f w : ℝ) (hp2 : 0 < p2) (hp1 : 0 < p1) (hg : 0 < g) (hf : 0 < f) (hw : 0 < w)
    (hne : p1 - p2 ≠ 0) :
    deriv (fun f ↦ w ^ 2 / 4 * (4 / (p1 - p2) - 3 * (1 - f) / g - 1 / p1)) f = 3 * w ^ 2 / (4 * g) := by
  have hder : HasDerivAt (fun f ↦ w ^ 2 / 4 * (4 / (p1 - p2) - 3 * (1 - f) / g - 1 / p1)) _ f :=
    ((((((hasDerivAt_id' _).const_sub 1).const_mul 3).div_const g).const_sub (4 / (p1 - p2))).sub_const (1 / p1)).const_mul (w ^ 2 / 4)
  rw [hder.deriv]
  ring

end SpinOrbitAnisotropyOfAModel
